import Mathlib

/-!
# Hole charge and finite differences in the threshold extraction of a p-channel fin

In a p-channel fin at small drain voltage, q > 0 is the hole charge per gated area in units of 2·C_ox·φ_t, with C_ox the oxide capacitance per area and φ_t = kT/e. The body is assumed to obey v = 2q + log q, where log is the natural logarithm and v = (V_t − V_g)/φ_t, with V_t the threshold and V_g the gate voltage. At constant mobility the conductance G is proportional to q, and the ratio of transconductance g_m to drain current I satisfies φ_t·g_m/I = 1/(1 + 2q).

The numbers y0, y1, y2, y3, y4, assumed positive, are samples of G or log G at gate voltages V₀ + jh, j = −2, …, 2. D₋₁, D₀, D₁ are their second differences centred on y1, y2, y3. The threshold is extracted from the vertex V₀ − hA/(2B) of the parabola through these differences.
-/

open Real

namespace HoleChargeAndFiniteDifferencesIn

/-- For q > 0, the reciprocal of the derivative dv/dq of v = 2q + log q, taken to be nonzero, is q/(1 + 2q). This is the expression for dq/dv. -/
theorem inverse_slope_of_voltage_charge_relation (q : ℝ) (hq : 0 < q) (hne : deriv (fun q ↦ 2 * q + log q) q ≠ 0) :
    1 / deriv (fun q ↦ 2 * q + log q) q = q / (1 + 2 * q) := by
  have hder : HasDerivAt (fun q ↦ 2 * q + log q) _ q :=
    ((hasDerivAt_id' _).const_mul 2).fun_add ((hasDerivAt_id' _).log (by positivity))
  rw [hder.deriv]
  field_simp
  ring

/-- For q > 0, the q-derivative of φ_t·g_m/I = 1/(1 + 2q), multiplied by dq/dv = q/(1 + 2q), equals −2q/(1 + 2q)³. -/
theorem chain_rule_slope_of_transconductance_ratio (q : ℝ) (hq : 0 < q) :
    deriv (fun q ↦ 1 / (1 + 2 * q)) q * q / (1 + 2 * q) = (-2) * q / (1 + 2 * q) ^ 3 := by
  have hder : HasDerivAt (fun q ↦ 1 / (1 + 2 * q)) _ q :=
    (hasDerivAt_const _ 1).fun_div (((hasDerivAt_id' _).const_mul 2).const_add 1) (by positivity)
  rw [hder.deriv]
  field_simp
  ring

/-- The difference D₁ − D₋₁ of the outer second differences equals the sum of the five samples with weights (−1, 2, 0, −2, 1), which is A in the vertex formula. -/
theorem weights_of_difference_of_outer_second_differences (y0 y1 y2 y3 y4 : ℝ) (hy0 : 0 < y0) (hy1 : 0 < y1) (hy2 : 0 < y2) (hy3 : 0 < y3)
    (hy4 : 0 < y4) :
    y4 - 2 * y3 + y2 - (y2 - 2 * y1 + y0) = (-y0) + 2 * y1 - 2 * y3 + y4 := by
  ring

/-- The combination D₁ − 2D₀ + D₋₁ equals the sum of the five samples with weights (1, −4, 6, −4, 1), which is B in the vertex formula. -/
theorem weights_of_second_difference_of_second_differences (y0 y1 y2 y3 y4 : ℝ) (hy0 : 0 < y0) (hy1 : 0 < y1) (hy2 : 0 < y2) (hy3 : 0 < y3)
    (hy4 : 0 < y4) :
    y4 - 2 * y3 + y2 - 2 * (y3 - 2 * y2 + y1) + (y2 - 2 * y1 + y0) = y0 - 4 * y1 + 6 * y2 - 4 * y3 + y4 := by
  ring

end HoleChargeAndFiniteDifferencesIn
